import Mathlib

/-!
# Hydrogen in a metal: two-site isotherm, film elasticity and curvature of the van 't Hoff plot

A metal absorbs hydrogen from ideal H₂ gas at pressure p and temperature T. In a two-site model, atoms attract through the lattice with strength w. The grand partition function is 1 + 2·gg·y + y², with gg = exp(−w/(4kT)), k Boltzmann's constant, y = √(p/p*), and p* the half-filling (plateau) pressure. Thus d/d(ln p) = (y/2)·d/dy.

For a linearly elastic cubic (111) film bonded to a rigid substrate, x is the strain along the normal, all strain components in the cube axes are x/3, and k1, k2, k3 are the elastic constants C₁₁, C₁₂, C₄₄.

In the last theorem, x is the temperature and y a reference temperature. With a constant heat capacity change ΔC of hydride formation per mole of H₂, ln p* deviates from its van 't Hoff tangent line at y by (ΔC/R)·(1 − y/x − ln(x/y)).
-/

open Real

namespace HydrogenInAMetalTwoSite

/-- The mean filling of two sites, y/2 times the y-derivative of the logarithm of the grand partition function, equals (gg·y + y²)/(1 + 2·gg·y + y²). -/
theorem two_site_mean_filling (y gg : ℝ) (hy : 0 < y) (hgg : 0 < gg) :
    y * deriv (fun y ↦ log (1 + 2 * gg * y + y ^ 2)) y / 2 = (gg * y + y ^ 2) / (1 + 2 * gg * y + y ^ 2) := by
  have hder : HasDerivAt (fun y ↦ log (1 + 2 * gg * y + y ^ 2)) _ y :=
    ((((hasDerivAt_id' _).const_mul (2 * gg)).const_add 1).fun_add ((hasDerivAt_id' _).fun_pow 2)).log (by positivity)
  rw [hder.deriv]
  ring

/-- At y = 1, that is at p = p*, the slope of the two-site mean filling against ln p, written as y/2 times its y-derivative, equals 1/(4(1 + gg)). -/
theorem two_site_isotherm_midpoint_slope (gg : ℝ) (hgg : 0 < gg) :
    1 * deriv (fun y ↦ (gg * y + y ^ 2) / (1 + 2 * gg * y + y ^ 2)) 1 / 2 = 1 / (4 * (1 + gg)) := by
  have hder : HasDerivAt (fun y ↦ (gg * y + y ^ 2) / (1 + 2 * gg * y + y ^ 2)) _ 1 :=
    (((hasDerivAt_id' _).const_mul gg).fun_add ((hasDerivAt_id' _).fun_pow 2)).fun_div ((((hasDerivAt_id' _).const_mul (2 * gg)).const_add 1).fun_add ((hasDerivAt_id' _).fun_pow 2)) (by positivity)
  rw [hder.deriv]
  field_simp
  ring

/-- The elastic energy density of a cubic crystal with all strain components equal to x/3 is M·x²/2, with the modulus M = (k1 + 2·k2 + 4·k3)/3. -/
theorem bonded_111_film_elastic_energy_density (x k1 k2 k3 : ℝ) (hx : 0 < x) (hk1 : 0 < k1) (hk2 : 0 < k2) (hk3 : 0 < k3) :
    (3 * k1 / 2 + 3 * k2 + 6 * k3) * (x / 3) ^ 2 = (k1 + 2 * k2 + 4 * k3) / 3 * x ^ 2 / 2 := by
  ring

/-- The factor 1 − y/x − ln(x/y) in the deviation from the straight van 't Hoff line has the derivative (y − x)/x² with respect to the temperature x, at fixed reference temperature y. -/
theorem vant_hoff_deviation_factor_derivative (x y : ℝ) (hx : 0 < x) (hy : 0 < y) :
    deriv (fun x ↦ 1 - y / x - log (x / y)) x = (y - x) / x ^ 2 := by
  have hder : HasDerivAt (fun x ↦ 1 - y / x - log (x / y)) _ x :=
    (((hasDerivAt_const _ y).fun_div (hasDerivAt_id' _) (by positivity)).const_sub 1).fun_sub (((hasDerivAt_id' _).div_const y).log (by positivity))
  rw [hder.deriv]
  field_simp
  ring

end HydrogenInAMetalTwoSite
